import Mathlib

/-!
# Model flow and particle motion in front of an anisokinetic sampling probe

A thin-walled probe of diameter D faces a steady, incompressible, particle-laden gas stream of speed V and draws gas at speed U < V. The gas is assumed to slow linearly over a length D before the inlet, with axial velocity V − s·x and radial velocity s·r/2. Here x is the axial distance from the start of this zone, r the distance from the axis, and s = (V − U)/D.

Particles feel only linear drag, with relaxation time τ. A particle enters the zone at time t = 0 and radius r₀, with axial speed V and no radial speed. The variable th is the scaled time s·t, and eb is s·τ. With primes denoting derivatives with respect to th, the particle's scaled coordinates W = 1 − s·x/V and G = r/r₀ obey eb·W″ + W′ + W = 0 and eb·G″ + G′ − G/2 = 0.
-/

open Real

namespace ModelFlowAndParticleMotionIn

/-- For positive x, r, s and V, the radial term (1/r)·∂(r·s·r/2)/∂r of the divergence equals minus the axial term ∂(V − s·x)/∂x. The model gas flow therefore has zero divergence. -/
theorem model_flow_is_divergence_free (x r s V : ℝ) (hx : 0 < x) (hr : 0 < r) (hs : 0 < s) (hV : 0 < V) :
    deriv (fun r ↦ r * (s * r / 2)) r / r = -deriv (fun x ↦ V - s * x) x := by
  have hder1 : HasDerivAt (fun r ↦ r * (s * r / 2)) _ r :=
    (hasDerivAt_id' _).fun_mul (((hasDerivAt_id' _).const_mul s).div_const 2)
  have hder2 : HasDerivAt (fun x ↦ V - s * x) _ x :=
    ((hasDerivAt_id' _).const_mul s).const_sub V
  rw [hder1.deriv, hder2.deriv]
  field_simp
  ring

/-- For eb > 1/4, with κ = 1/(2·eb) and ω = √(4·eb − 1)/(2·eb), the expression W = exp(−κ·th)·[cos(ω·th) + ((κ − 1)/ω)·sin(ω·th)] for the particle's scaled axial coordinate equals 1 at th = 0. -/
theorem oscillatory_axial_coordinate_starts_at_one (eb : ℝ) (heb : 0 < eb) (hne : √(4 * eb - 1) / (2 * eb) ≠ 0) :
    exp ((-(1 / (2 * eb))) * 0) * (cos (√(4 * eb - 1) / (2 * eb) * 0) + (1 / (2 * eb) - 1) / (√(4 * eb - 1) / (2 * eb)) * sin (√(4 * eb - 1) / (2 * eb) * 0)) = 1 := by
  norm_num

/-- For eb > 0, with distinct n₁ = (−1 + √(1 + 2·eb))/(2·eb) and n₂ = (−1 − √(1 + 2·eb))/(2·eb), the expression G = [n₁·exp(n₂·th) − n₂·exp(n₁·th)]/(n₁ − n₂) for the particle's scaled radius satisfies 1 + G′(0) = 1. That is, it has zero radial velocity at th = 0. -/
theorem initial_radial_velocity_vanishes (eb : ℝ) (heb : 0 < eb)
    (hne : ((-1) + √(1 + 2 * eb)) / (2 * eb) - ((-1) - √(1 + 2 * eb)) / (2 * eb) ≠ 0) :
    1 + deriv (fun th ↦ (((-1) + √(1 + 2 * eb)) / (2 * eb) * exp (((-1) - √(1 + 2 * eb)) / (2 * eb) * th) - ((-1) - √(1 + 2 * eb)) / (2 * eb) * exp (((-1) + √(1 + 2 * eb)) / (2 * eb) * th)) / (((-1) + √(1 + 2 * eb)) / (2 * eb) - ((-1) - √(1 + 2 * eb)) / (2 * eb))) 0 = 1 := by
  have hder : HasDerivAt (fun th ↦ (((-1) + √(1 + 2 * eb)) / (2 * eb) * exp (((-1) - √(1 + 2 * eb)) / (2 * eb) * th) - ((-1) - √(1 + 2 * eb)) / (2 * eb) * exp (((-1) + √(1 + 2 * eb)) / (2 * eb) * th)) / (((-1) + √(1 + 2 * eb)) / (2 * eb) - ((-1) - √(1 + 2 * eb)) / (2 * eb))) _ 0 :=
    ((((hasDerivAt_id' _).const_mul (((-1) - √(1 + 2 * eb)) / (2 * eb))).exp.const_mul (((-1) + √(1 + 2 * eb)) / (2 * eb))).fun_sub (((hasDerivAt_id' _).const_mul (((-1) + √(1 + 2 * eb)) / (2 * eb))).exp.const_mul (((-1) - √(1 + 2 * eb)) / (2 * eb)))).div_const (((-1) + √(1 + 2 * eb)) / (2 * eb) - ((-1) - √(1 + 2 * eb)) / (2 * eb))
  rw [hder.deriv]
  ring

end ModelFlowAndParticleMotionIn
